import Mathlib

/-!
# Steps toward the vacuum-polarisation shift of the Todorov Coulomb levels

Two spinless point particles with masses x and y and total centre-of-mass energy w (written ww) are assumed to obey the Todorov equation [p² + m_w² − (e_w − V)²]ψ = 0, with ħ = c = 1, m_w = xy/w, e_w = (w² − x² − y²)/(2w) and V = −a/r, where a = Zα. Adding the Uehling vacuum-polarisation potential U shifts a level, to first order, by δw = ⟨(e_w − V)U⟩ / [m_w²/w + (1 − e_w/w)⟨e_w − V⟩]. At lowest order in a, w becomes x + y and V drops out beside e_w. A circular state with principal quantum number k then has radial density proportional to r^(2k)·exp(−2gr), where g = μa/k, μ = xy/(x + y) is the reduced mass, and r (written rr) is the separation.
-/

open Real

namespace StepsTowardTheVacuumPolarisationShift

/-- The derivative of e_w = (w² − x² − y²)/(2w) with respect to the total energy w is 1 − e_w/w. -/
theorem deriv_effective_energy_wrt_total_energy (x y ww : ℝ) (hx : 0 < x) (hy : 0 < y) (hww : 0 < ww) :
    deriv (fun ww ↦ (ww ^ 2 - x ^ 2 - y ^ 2) / (2 * ww)) ww = 1 - (ww ^ 2 - x ^ 2 - y ^ 2) / (2 * ww ^ 2) := by
  have hder : HasDerivAt (fun ww ↦ (ww ^ 2 - x ^ 2 - y ^ 2) / (2 * ww)) _ ww :=
    ((((hasDerivAt_id' _).fun_pow 2).sub_const (x ^ 2)).sub_const (y ^ 2)).fun_div ((hasDerivAt_id' _).const_mul 2) (by positivity)
  rw [hder.deriv]
  field_simp
  ring

/-- At w = x + y, the expression m_w²/w + (1 − e_w/w)·e_w, which is the denominator of the level shift with V dropped, equals the reduced mass xy/(x + y). -/
theorem shift_denominator_at_threshold_eq_reduced_mass (x y : ℝ) (hx : 0 < x) (hy : 0 < y) :
    (x * y / (x + y)) ^ 2 / (x + y) + (1 - ((x + y) ^ 2 - x ^ 2 - y ^ 2) / (2 * (x + y) ^ 2)) * ((x + y) ^ 2 - x ^ 2 - y ^ 2) / (2 * (x + y)) = x * y / (x + y) := by
  field_simp
  ring

/-- At r = k/g, the derivative with respect to r of 2k·log r, the logarithm of the power factor in the circular-state radial density, equals 2g, the decay rate of the density's exponential factor. -/
theorem log_deriv_of_power_factor_eq_decay_rate_at_peak_radius (g k : ℝ) (hg : 0 < g) (hk : 0 < k) :
    deriv (fun rr ↦ 2 * k * log rr) (k / g) = 2 * g := by
  have hder : HasDerivAt (fun rr ↦ 2 * k * log rr) _ (k / g) :=
    ((hasDerivAt_id' _).log (by positivity)).const_mul (2 * k)
  rw [hder.deriv]
  field_simp

end StepsTowardTheVacuumPolarisationShift
